import Mathlib

/-!
# Chemical diffusion in an oxide with trapped electronic carriers

Doubly charged oxygen vacancies and one kind of free electronic carrier, holes or electrons, diffuse in an isothermal, locally electroneutral oxide along x without net current. Both are dilute. Immobile traps each bind at most one carrier, in local equilibrium; vacancies are not trapped.

si and se are the conductivities of vacancies and free carriers, ff is the Faraday constant F, gv and gq are the x-derivatives of the chemical potentials of vacancies and free carriers, and phip and phim are the x-derivative of the electric potential for holes and for electrons. Kt is the trapping constant, mt the total trap density, bound the concentration of occupied traps, and cq and cv are the concentrations of free carriers and vacancies. chis is the trapping factor, dq and dv are the diffusivities of free carriers and vacancies, and s1 and s2 are the vacancy and carrier conductivities times RT/F².
-/

open Real

namespace ChemicalDiffusionInAnOxideWith

/-- With holes as carriers and the given gradient of the electric potential, the partial current densities of vacancies and holes are equal and opposite. -/
theorem partial_currents_cancel_for_holes (si se ff gv gq phip : ℝ) (hsi : 0 < si) (hse : 0 < se) (hff : 0 < ff)
    (ephip : phip = (-(si * gv / (2 * ff) + se * gq / ff)) / (si + se)) :
    (-si) * (gv / (2 * ff) + phip) = se * (gq / ff + phip) := by
  subst ephip
  field_simp
  ring

/-- With holes as carriers and the given gradient of the electric potential, the vacancy flux is σ_ion σ_eon/(4F²(σ_ion + σ_eon)) times the gradient of 2μ_q − μ_V. -/
theorem vacancy_flux_with_holes (si se ff gv gq phip : ℝ) (hsi : 0 < si) (hse : 0 < se) (hff : 0 < ff)
    (ephip : phip = (-(si * gv / (2 * ff) + se * gq / ff)) / (si + se)) :
    (-si) * (gv / (2 * ff) + phip) / (2 * ff) = si * se / (si + se) / (4 * ff ^ 2) * (2 * gq - gv) := by
  subst ephip
  field_simp
  ring

/-- With electrons as carriers and the given gradient of the electric potential, the vacancy flux is σ_ion σ_eon/(4F²(σ_ion + σ_eon)) times the gradient of −2μ_q − μ_V. -/
theorem vacancy_flux_with_electrons (si se ff gv gq phim : ℝ) (hsi : 0 < si) (hse : 0 < se) (hff : 0 < ff)
    (ephim : phim = (-(si * gv / (2 * ff) - se * gq / ff)) / (si + se)) :
    (-si) * (gv / (2 * ff) + phim) / (2 * ff) = si * se / (si + se) / (4 * ff ^ 2) * ((-2) * gq - gv) := by
  subst ephim
  field_simp
  ring

/-- The concentration of occupied traps mKc_q/(1 + Kc_q), divided by the product of the concentrations of empty traps and free carriers, gives the trapping constant K. -/
theorem occupied_traps_satisfy_mass_action (Kt cq mt bound : ℝ) (hKt : 0 < Kt) (hcq : 0 < cq) (hmt : 0 < mt)
    (hne : (mt - bound) * cq ≠ 0) (ebound : bound = mt * Kt * cq / (1 + Kt * cq)) :
    bound / ((mt - bound) * cq) = Kt := by
  subst ebound
  field_simp
  ring

/-- The reciprocal of the derivative of the total carrier concentration, free plus bound, with respect to the free carrier concentration is the trapping factor 1/(1 + Km/(1 + Kc_q)²). -/
theorem trapping_factor_eq_inverse_derivative_of_total_carriers (Kt cq mt chis : ℝ) (hKt : 0 < Kt) (hcq : 0 < cq) (hmt : 0 < mt)
    (hne : deriv (fun cq ↦ cq + mt * Kt * cq / (1 + Kt * cq)) cq ≠ 0)
    (echis : chis = 1 / (1 + Kt * mt / (1 + Kt * cq) ^ 2)) :
    1 / deriv (fun cq ↦ cq + mt * Kt * cq / (1 + Kt * cq)) cq = chis := by
  subst echis
  have hder : HasDerivAt (fun cq ↦ cq + mt * Kt * cq / (1 + Kt * cq)) _ cq :=
    (hasDerivAt_id' _).fun_add (((hasDerivAt_id' _).const_mul (mt * Kt)).fun_div (((hasDerivAt_id' _).const_mul Kt).const_add 1) (by positivity))
  rw [hder.deriv]
  ring

/-- The chemical diffusion coefficient, written with the conductivities and the trapping factor χ, equals t_eon D_V + t_ion χ D_q. Here t_eon and t_ion are the shares of free carriers and vacancies in the total conductivity, and D_V and D_q are the diffusivities of vacancies and free carriers. -/
theorem chemical_diffusion_coefficient_from_diffusivities (Kt cq mt cv dv dq chis s1 s2 : ℝ) (hKt : 0 < Kt) (hcq : 0 < cq) (hmt : 0 < mt)
    (hcv : 0 < cv) (hdv : 0 < dv) (hdq : 0 < dq)
    (echis : chis = 1 / (1 + Kt * mt / (1 + Kt * cq) ^ 2)) (es1 : s1 = 4 * dv * cv)
    (es2 : s2 = dq * cq) :
    s1 * s2 / (s1 + s2) / 4 * (1 / cv + 4 * chis / cq) = s2 / (s1 + s2) * dv + s1 / (s1 + s2) * chis * dq := by
  subst es2 es1 echis
  field_simp

end ChemicalDiffusionInAnOxideWith
